import Mathlib

/-!
# Crystal-field expansion of the pseudocontact shift of an axial lanthanide ion

A lanthanide ion with total angular momentum J has the axial crystal field H₀ = DQ, with constant D, Q = J_z²−X/3 and X = J(J+1). In the point-dipole limit, a nucleus's pseudocontact NMR shift is proportional to ΔC/T, where ΔC is the parallel minus the perpendicular component of the ion's thermal angular-momentum correlation tensor. For splittings small compared with kT, and x = D/(kT),

ΔC = −(3/2)x tr Q² + x²[(3/4) tr Q³ − (1/12) tr([Q,J_x]²)] + O(x³),

where tr is the trace divided by 2J+1. The leading term gives Bleaney's T⁻² law. This expansion and the following traces are taken as given:

tr Q² = X(4X−3)/45,
tr Q³ = X(4X−3)(4X−15)/945,
tr([Q,J_x]²) = −X(4X−3)/15.

The positive real Y stands for X in the first two theorems and for J itself in the third.
-/

open Real

namespace CrystalFieldExpansionOfThePseudocontact

/-- With Y = J(J+1), the two contributions to the x² coefficient of ΔC, (3/4)·Y(4Y−3)(4Y−15)/945 from tr Q³ and (1/12)·Y(4Y−3)/15 from the commutator trace, add up to Y(4Y−3)(Y−2)/315. -/
theorem anisotropy_second_order_coefficient (Y : ℝ) (hY : 0 < Y) :
    3 / 4 * Y * (4 * Y - 3) * (4 * Y - 15) / 945 + 1 / 12 * Y * (4 * Y - 3) / 15 = Y * (4 * Y - 3) * (Y - 2) / 315 := by
  ring

/-- With Y = J(J+1), the x² coefficient of ΔC, Y(4Y−3)(Y−2)/315, equals Y(4Y−3)/30, the coefficient of −x, multiplied by (2/21)(Y−2). -/
theorem second_order_coefficient_as_multiple_of_leading (Y : ℝ) (hY : 0 < Y) :
    Y * (4 * Y - 3) * (Y - 2) / 315 = Y * (4 * Y - 3) / 30 * (2 / 21) * (Y - 2) := by
  ring

/-- With Y = J, the factor 4J(J+1) − 3 in the leading term of ΔC equals (2J−1)(2J+3), the form in which it appears in Bleaney's law. -/
theorem bleaney_angular_momentum_factorization (Y : ℝ) (hY : 0 < Y) :
    4 * Y * (Y + 1) - 3 = (2 * Y - 1) * (2 * Y + 3) := by
  ring

end CrystalFieldExpansionOfThePseudocontact
